import Mathlib

/-!
# Spin-current susceptibility of a Fermi liquid: vertex algebra and the contact model at second order

The static long-wavelength spin-current susceptibility of a normal spin-½ Fermi liquid (ħ = 1, zero temperature, spin-independent interaction) splits into a quasiparticle part and a regular part χ^ω. Symbols: m mass, ms effective mass, kf Fermi wave number, n = kf³/(3π²) density, Zr quasiparticle residue, Fa spin-antisymmetric l = 1 Landau parameter, ee frequency, k momentum, q momentum transfer; k1, k2 incoming and k3 outgoing collision momenta, taken collinear.

For a contact interaction, aa is the scattering length and gs = 4π·aa/m the coupling. With θ the angle between two Fermi-surface momenta, s = sin(θ/2) and Ls = ln[(1+s)/(1−s)]. fpar and fopp are the quasiparticle interactions for parallel and opposite spins through second order; Bs and Cs are their Fermi-sphere integrals divided by kf. These four expressions are assumed. Fs2 and Fa2 are the coefficients of (kf·aa)² in the spin-symmetric and spin-antisymmetric Landau functions.
-/

open Real

namespace SpinCurrentSusceptibilityOfAFermi

/-- For free particles with k parallel to q, the inverse Green function at k − q/2 minus that at k + q/2, at the same frequency, equals q times the bare vertex k/m. -/
theorem free_inverse_green_function_difference (ee q k m : ℝ) (hq : 0 < q) (hk : 0 < k) (hm : 0 < m) :
    ee - (k - q / 2) ^ 2 / (2 * m) - (ee - (k + q / 2) ^ 2 / (2 * m)) = q * k / m := by
  ring

/-- Minus the derivative with respect to k of the linearised inverse Green function (ee − (kf/ms)(k − kf))/Zr equals kf/(Zr·ms). -/
theorem neg_momentum_derivative_of_quasiparticle_inverse_green_function (ee k ms kf Zr : ℝ) (hk : 0 < k) (hms : 0 < ms) (hkf : 0 < kf) (hZr : 0 < Zr) :
    -deriv (fun k ↦ (ee - kf / ms * (k - kf)) / Zr) k = kf / (Zr * ms) := by
  have hder : HasDerivAt (fun k ↦ (ee - kf / ms * (k - kf)) / Zr) _ k :=
    ((((hasDerivAt_id' _).sub_const kf).const_mul (kf / ms)).const_sub ee).div_const Zr
  rw [hder.deriv]
  ring

/-- When Leggett's value (m/ms)(1 + Fa/3) is inserted for the product of residue and ω-limit vertex factor, the quasiparticle part of the susceptibility divided by n reduces to (1 + Fa/3)/ms, provided 1 + Fa/3 ≠ 0. -/
theorem quasiparticle_susceptibility_with_leggett_vertex (Fa m ms : ℝ) (hm : 0 < m) (hms : 0 < ms) (hne : 1 + Fa / 3 ≠ 0) :
    ms / m ^ 2 * (m / ms * (1 + Fa / 3)) ^ 2 / (1 + Fa / 3) = (1 + Fa / 3) / ms := by
  field_simp

/-- For collinear momenta, with the second outgoing momentum fixed at k1 + k2 − k3 by momentum conservation, the incoming minus the outgoing kinetic energy equals −(k3 − k1)(k3 − k2)/m. -/
theorem collinear_energy_denominator_factorises (m k1 k2 k3 : ℝ) (hm : 0 < m) (hk1 : 0 < k1) (hk2 : 0 < k2) (hk3 : 0 < k3) :
    (k1 ^ 2 + k2 ^ 2 - k3 ^ 2 - (k1 + k2 - k3) ^ 2) / (2 * m) = (-(k3 - k1)) * (k3 - k2) / m := by
  ring

/-- With the given expressions for the contact model, the free density of states m·kf/π² times (fpar + fopp)/2 equals 2·kf·aa/π + (kf·aa)²·Fs2, where Fs2 = (4/π²)[2 + (1 − 2s²)·Ls/(2s)]. -/
theorem spin_symmetric_landau_function_second_order (s m kf aa Ls Fs2 Bs Cs gs fopp fpar : ℝ) (hs : 0 < s) (hm : 0 < m) (hkf : 0 < kf)
    (haa : 0 < aa) (hne : 1 - s ≠ 0) (eLs : Ls = log ((1 + s) / (1 - s)))
    (eFs2 : Fs2 = 4 / π ^ 2 * (2 + (1 - 2 * s ^ 2) * Ls / (2 * s)))
    (eBs : Bs = (1 + (1 - s ^ 2) * Ls / (2 * s)) / (4 * π ^ 2))
    (eCs : Cs = (1 - s * Ls / 2) / (4 * π ^ 2)) (egs : gs = 4 * π * aa / m)
    (efopp : fopp = gs + m * gs ^ 2 * kf * (2 * Cs + Bs))
    (efpar : fpar = m * gs ^ 2 * kf * Bs) :
    m * kf / π ^ 2 * (fpar + fopp) / 2 = 2 * kf * aa / π + (kf * aa) ^ 2 * Fs2 := by
  subst efpar efopp egs eCs eBs eFs2 eLs
  field_simp
  ring

/-- With the given expressions for the contact model, the free density of states m·kf/π² times (fpar − fopp)/2 equals −2·kf·aa/π + (kf·aa)²·Fa2, where Fa2 = −(4/π²)(1 − s·Ls/2). -/
theorem spin_antisymmetric_landau_function_second_order (s m kf aa Ls Fa2 Bs Cs gs fopp fpar : ℝ) (hs : 0 < s) (hm : 0 < m) (hkf : 0 < kf)
    (haa : 0 < aa) (hne : 1 - s ≠ 0) (eLs : Ls = log ((1 + s) / (1 - s)))
    (eFa2 : Fa2 = (-(4 / π ^ 2)) * (1 - s * Ls / 2))
    (eBs : Bs = (1 + (1 - s ^ 2) * Ls / (2 * s)) / (4 * π ^ 2))
    (eCs : Cs = (1 - s * Ls / 2) / (4 * π ^ 2)) (egs : gs = 4 * π * aa / m)
    (efopp : fopp = gs + m * gs ^ 2 * kf * (2 * Cs + Bs))
    (efpar : fpar = m * gs ^ 2 * kf * Bs) :
    m * kf / π ^ 2 * (fpar - fopp) / 2 = (-2) * kf * aa / π + (kf * aa) ^ 2 * Fa2 := by
  subst efpar efopp egs eCs eBs eFa2 eLs
  field_simp
  ring

/-- The coupling, spin-current, phase-space and energy factors in front of the dimensionless two-particle–two-hole integral for χ^ω multiply to gs²·m·kf⁵/(48π⁶). -/
theorem regular_part_prefactor_collected (m kf aa gs : ℝ) (hm : 0 < m) (hkf : 0 < kf) (haa : 0 < aa) (egs : gs = 4 * π * aa / m) :
    2 * gs ^ 2 * (4 / (3 * m ^ 2)) * 4 * π * (π * kf ^ 3) ^ 2 * (m / kf) ^ 3 * kf ^ 2 / (2 * π) ^ 9 = gs ^ 2 * m * kf ^ 5 / (48 * π ^ 6) := by
  subst egs
  field_simp
  ring

/-- With gs = 4π·aa/m, the prefactor gs²·m·kf⁵/(48π⁶) of χ^ω equals n/m = kf³/(3π²m) times (kf·aa)²/π². -/
theorem regular_part_prefactor_in_terms_of_scattering_length (m kf aa gs : ℝ) (hm : 0 < m) (hkf : 0 < kf) (haa : 0 < aa) (egs : gs = 4 * π * aa / m) :
    gs ^ 2 * m * kf ^ 5 / (48 * π ^ 6) = kf ^ 3 / (3 * π ^ 2 * m) * (kf * aa) ^ 2 / π ^ 2 := by
  subst egs
  field_simp
  ring

end SpinCurrentSusceptibilityOfAFermi
